import Mathlib

/-!
# Activity coefficients and the interaction parameter in a binary solution model

A liquid solution consists of a solvent (component 1) and one solute (component 2), at fixed temperature T and pressure P. Its molar excess Gibbs energy is assumed to be RT·q·x₁·x₂, where x₁ and x₂ are the mole fractions and q is a positive, dimensionless constant. For amounts n1 of solvent and n2 of solute, the total excess Gibbs energy divided by RT is then q·n1·n2/(n1 + n2). Its partial derivatives with respect to n1 and n2 are the logarithms of the activity coefficients, ln γ₁ and ln γ₂, each referred to the pure liquid. The symbol x is the mole fraction of the solute. The derivatives with respect to the amounts are taken at a total amount of one mole, so that n1 = 1 − x and n2 = x in moles.
-/

open Real

namespace ActivityCoefficientsAndTheInteractionParameter

/-- The derivative of the total excess Gibbs energy over RT with respect to the amount of solvent, ln γ₁, equals q·x². -/
theorem log_solvent_activity_coefficient_from_excess_gibbs (x q : ℝ) (hx : 0 < x) (hq : 0 < q) (hne : 1 - x + x ≠ 0) :
    deriv (fun n1 ↦ q * n1 * x / (n1 + x)) (1 - x) = q * x ^ 2 := by
  have hder : HasDerivAt (fun n1 ↦ q * n1 * x / (n1 + x)) _ (1 - x) :=
    (((hasDerivAt_id' _).const_mul q).mul_const x).fun_div ((hasDerivAt_id' _).add_const x) (by positivity)
  rw [hder.deriv]
  ring

/-- The derivative of the total excess Gibbs energy over RT with respect to the amount of solute, ln γ₂, equals q·(1 − x)². -/
theorem log_solute_activity_coefficient_from_excess_gibbs (x q : ℝ) (hx : 0 < x) (hq : 0 < q) (hne : 1 - x + x ≠ 0) :
    deriv (fun n2 ↦ q * (1 - x) * n2 / (1 - x + n2)) x = q * (1 - x) ^ 2 := by
  have hder : HasDerivAt (fun n2 ↦ q * (1 - x) * n2 / (1 - x + n2)) _ x :=
    ((hasDerivAt_id' _).const_mul (q * (1 - x))).fun_div ((hasDerivAt_id' _).const_add (1 - x)) (by positivity)
  rw [hder.deriv]
  ring

/-- The interaction parameter of the solute with itself, which is the slope of ln γ₂ = q·(1 − x)² with respect to x at x = 0, equals −2q. -/
theorem interaction_parameter_at_infinite_dilution (q : ℝ) (hq : 0 < q) :
    deriv (fun x ↦ q * (1 - x) ^ 2) 0 = (-2) * q := by
  have hder : HasDerivAt (fun x ↦ q * (1 - x) ^ 2) _ 0 :=
    (((hasDerivAt_id' _).const_sub 1).fun_pow 2).const_mul q
  rw [hder.deriv]
  ring

end ActivityCoefficientsAndTheInteractionParameter
